import Mathlib

/-!
# Catalyst loss and production in autocatalytic etching

A wafer etches autocatalytically under resting liquid of thickness ds; x is distance from the wafer. The catalyst diffuses (coefficient Ds) and decays (rate constant k_d), with decay length Ls = √(Ds/k_d). The layer ends at a catalyst-free reservoir or at a free surface with transfer velocity h; b = h·Ls/Ds and Ts = tanh(ds/Ls). The respective steady profiles are sinh((ds−x)/Ls)/sinh(ds/Ls) and cosh((ds−x)/Ls) + b·sinh((ds−x)/Ls). The loss velocity is diffusive flux over concentration at the wafer; Ks is its steady value with a reservoir. Surface production divided by the saturation concentration c* is a·u/(1+u), where u is surface concentration over c*, and a is net catalyst yield times etch rate constant. For modes proportional to exp(st) with k_d+s < 0, y = ds·√(−(k_d+s)/Ds); in their sine profile, x means distance divided by ds.
-/

open Real

namespace CatalystLossAndProductionInAutocatalytic

/-- The steady profile sinh((ds − x)/Ls)/sinh(ds/Ls) is zero at the reservoir, x = ds. -/
theorem steady_profile_vanishes_at_reservoir (ds Ls : ℝ) (hds : 0 < ds) (hLs : 0 < Ls) :
    sinh ((ds - ds) / Ls) / sinh (ds / Ls) = 0 := by
  norm_num

/-- For the steady profile with a reservoir, the diffusive flux leaving the wafer per unit surface concentration is (Ds/Ls)·coth(ds/Ls). -/
theorem steady_loss_velocity_with_reservoir (ds Ls Ds : ℝ) (hds : 0 < ds) (hLs : 0 < Ls) (hDs : 0 < Ds) :
    (-Ds) * deriv (fun x ↦ sinh ((ds - x) / Ls) / sinh (ds / Ls)) 0 = Ds / Ls / tanh (ds / Ls) := by
  have hder : HasDerivAt (fun x ↦ sinh ((ds - x) / Ls) / sinh (ds / Ls)) _ 0 :=
    (((hasDerivAt_id' _).const_sub ds).div_const Ls).sinh.div_const (sinh (ds / Ls))
  rw [hder.deriv]
  simp only [Real.sinh_eq, Real.cosh_eq, Real.tanh_eq_sinh_div_cosh]
  field_simp
  ring

/-- For the steady profile with a reservoir, the diffusive flux at x = ds per unit concentration at the wafer is (Ds/Ls)/sinh(ds/Ls). -/
theorem steady_flux_into_reservoir (ds Ls Ds : ℝ) (hds : 0 < ds) (hLs : 0 < Ls) (hDs : 0 < Ds) :
    (-Ds) * deriv (fun x ↦ sinh ((ds - x) / Ls) / sinh (ds / Ls)) ds = Ds / Ls / sinh (ds / Ls) := by
  have hder : HasDerivAt (fun x ↦ sinh ((ds - x) / Ls) / sinh (ds / Ls)) _ ds :=
    (((hasDerivAt_id' _).const_sub ds).div_const Ls).sinh.div_const (sinh (ds / Ls))
  rw [hder.deriv]
  simp
  ring

/-- For y > 0 with sin y ≠ 0, the negative slope of the mode profile sin(y(1 − x))/sin y at the wafer is y·cot y. This is the mode's loss velocity in units of Ds/ds. -/
theorem sine_mode_dimensionless_loss_velocity (y : ℝ) (hy : 0 < y) (hne : sin y ≠ 0) :
    -deriv (fun x ↦ sin (y * (1 - x)) / sin y) 0 = y * cos y / sin y := by
  have hder : HasDerivAt (fun x ↦ sin (y * (1 - x)) / sin y) _ 0 :=
    (((hasDerivAt_id' _).const_sub 1).const_mul y).sin.div_const (sin y)
  rw [hder.deriv]
  ring

/-- The derivative of the saturating production a·u/(1 + u) with respect to u is Ks²/a at u = a/Ks − 1, the value at which production balances loss. -/
theorem saturating_production_slope_at_steady_state (a Ks : ℝ) (ha : 0 < a) (hKs : 0 < Ks) (hne : 1 + (a / Ks - 1) ≠ 0) :
    deriv (fun u ↦ a * u / (1 + u)) (a / Ks - 1) = Ks ^ 2 / a := by
  have hder : HasDerivAt (fun u ↦ a * u / (1 + u)) _ (a / Ks - 1) :=
    ((hasDerivAt_id' _).const_mul a).fun_div ((hasDerivAt_id' _).const_add 1) (by positivity)
  rw [hder.deriv]
  grind

/-- For the profile cosh((ds − x)/Ls) + b·sinh((ds − x)/Ls), the diffusive flux at the free surface x = ds equals the transfer velocity b·Ds/Ls times the concentration there. -/
theorem puddle_profile_satisfies_free_surface_condition (ds Ls Ds b : ℝ) (hds : 0 < ds) (hLs : 0 < Ls) (hDs : 0 < Ds) (hb : 0 < b) :
    (-Ds) * deriv (fun x ↦ cosh ((ds - x) / Ls) + b * sinh ((ds - x) / Ls)) ds = b * Ds / Ls * (cosh ((ds - ds) / Ls) + b * sinh ((ds - ds) / Ls)) := by
  have hder : HasDerivAt (fun x ↦ cosh ((ds - x) / Ls) + b * sinh ((ds - x) / Ls)) _ ds :=
    (((hasDerivAt_id' _).const_sub ds).div_const Ls).cosh.fun_add ((((hasDerivAt_id' _).const_sub ds).div_const Ls).sinh.const_mul b)
  rw [hder.deriv]
  simp
  ring

/-- For the steady profile with a free surface, the ratio of diffusive flux to concentration at the wafer is (Ds/Ls)·(tanh(ds/Ls) + b)/(1 + b·tanh(ds/Ls)). -/
theorem steady_loss_velocity_with_free_surface (ds Ls Ds b : ℝ) (hds : 0 < ds) (hLs : 0 < Ls) (hDs : 0 < Ds) (hb : 0 < b)
    (hne : cosh ((ds - 0) / Ls) + b * sinh ((ds - 0) / Ls) ≠ 0) :
    (-Ds) * deriv (fun x ↦ cosh ((ds - x) / Ls) + b * sinh ((ds - x) / Ls)) 0 / (cosh ((ds - 0) / Ls) + b * sinh ((ds - 0) / Ls)) = Ds / Ls * (tanh (ds / Ls) + b) / (1 + b * tanh (ds / Ls)) := by
  have hder : HasDerivAt (fun x ↦ cosh ((ds - x) / Ls) + b * sinh ((ds - x) / Ls)) _ 0 :=
    (((hasDerivAt_id' _).const_sub ds).div_const Ls).cosh.fun_add ((((hasDerivAt_id' _).const_sub ds).div_const Ls).sinh.const_mul b)
  rw [hder.deriv]
  simp only [Real.sinh_eq, Real.cosh_eq, Real.tanh_eq_sinh_div_cosh]
  field_simp
  ring

/-- The loss velocity with a free surface, in units of Ds/Ls, is (Ts + b)/(1 + b·Ts). Its derivative with respect to the dimensionless transfer velocity b is (1 − Ts²)/(1 + b·Ts)². -/
theorem free_surface_loss_velocity_deriv_wrt_transfer_parameter (b Ts : ℝ) (hb : 0 < b) (hTs : 0 < Ts) :
    deriv (fun b ↦ (Ts + b) / (1 + b * Ts)) b = (1 - Ts ^ 2) / (1 + b * Ts) ^ 2 := by
  have hder : HasDerivAt (fun b ↦ (Ts + b) / (1 + b * Ts)) _ b :=
    ((hasDerivAt_id' _).const_add Ts).fun_div (((hasDerivAt_id' _).mul_const Ts).const_add 1) (by positivity)
  rw [hder.deriv]
  ring

/-- The derivative of the dimensionless loss velocity (Ts + b)/(1 + b·Ts) with respect to Ts, at fixed b, is (1 − b²)/(1 + b·Ts)². -/
theorem free_surface_loss_velocity_deriv_wrt_tanh_depth (b Ts : ℝ) (hb : 0 < b) (hTs : 0 < Ts) :
    deriv (fun Ts ↦ (Ts + b) / (1 + b * Ts)) Ts = (1 - b ^ 2) / (1 + b * Ts) ^ 2 := by
  have hder : HasDerivAt (fun Ts ↦ (Ts + b) / (1 + b * Ts)) _ Ts :=
    ((hasDerivAt_id' _).add_const b).fun_div (((hasDerivAt_id' _).const_mul b).const_add 1) (by positivity)
  rw [hder.deriv]
  ring

end CatalystLossAndProductionInAutocatalytic
